import Mathlib

/-!
# Boost capacitor for a negative-bitline SRAM write

An SRAM bitline (capacitance cl to ground), initially grounded and then floating, is driven negative through a boost capacitor cb whose other plate, the boost node, falls from the supply voltage vd to ground. Capacitances are constant, resistances ohmic; t is time, −vn the target level, ksym = cb/(cb+cl) the coupling ratio.

Two-node model: the boost node (potential usym, capacitance cp to ground) discharges through resistance rd with time constant tausym; vsym is the bitline potential, cssym the series combination of cb and cl.

Two-segment model: cl is split equally between a near node (potential vnear, carrying cb) and a far node (potential vfar), joined by resistance rw. Their total capacitances are conesym and ctwosym. The boost node follows udrive = vd·exp(−t/tu); twsym is the relaxation time of vnear − vfar, and tsegsym = rw·ctwosym.

The formulas for the potentials are taken as hypotheses.
-/

open Real

namespace BoostCapacitorForANegativeBitline

/-- Along the exponential transient of the two-node model, the charge on the bitline equals its initial value −cb·vd at every time t > 0. -/
theorem bitline_charge_conserved (cb cl cp rd vd t cssym tausym usym ksym vsym : ℝ) (hcb : 0 < cb) (hcl : 0 < cl)
    (hcp : 0 < cp) (hrd : 0 < rd) (hvd : 0 < vd) (ht : 0 < t)
    (ecssym : cssym = cb * cl / (cb + cl)) (etausym : tausym = rd * (cp + cssym))
    (eusym : usym = vd * exp ((-t) / tausym)) (eksym : ksym = cb / (cb + cl))
    (evsym : vsym = (-ksym) * vd * (1 - exp ((-t) / tausym))) :
    (-cb) * usym + (cb + cl) * vsym = (-cb) * vd := by
  subst evsym eksym eusym etausym ecssym
  field_simp
  ring

/-- Along the two-node transient, the charge on the boost node equals (cp + cssym)·usym plus the constant ksym·cb·vd. -/
theorem boost_node_charge_via_series_capacitance (cb cl cp rd vd t cssym ksym tausym usym vsym : ℝ) (hcb : 0 < cb) (hcl : 0 < cl)
    (hcp : 0 < cp) (hrd : 0 < rd) (hvd : 0 < vd) (ht : 0 < t)
    (ecssym : cssym = cb * cl / (cb + cl)) (eksym : ksym = cb / (cb + cl))
    (etausym : tausym = rd * (cp + cssym)) (eusym : usym = vd * exp ((-t) / tausym))
    (evsym : vsym = (-ksym) * vd * (1 - exp ((-t) / tausym))) :
    (cp + cb) * usym - cb * vsym = (cp + cssym) * usym + ksym * cb * vd := by
  subst evsym eusym etausym eksym ecssym
  field_simp
  ring

/-- For vd ≠ vn, inserting the boost capacitance cb = cl·vn/(vd − vn) into the final bitline level −vd·cb/(cb + cl) gives the target −vn. -/
theorem design_capacitance_gives_target_level (cl vd vn : ℝ) (hcl : 0 < cl) (hvd : 0 < vd) (hvn : 0 < vn)
    (hne : cl * vn / (vd - vn) + cl ≠ 0) (hne1 : vd - vn ≠ 0) :
    (-(cl * vn / (vd - vn) / (cl * vn / (vd - vn) + cl))) * vd = -vn := by
  grind

/-- The logarithmic sensitivity of the magnitude vd·cb/(cb + cl) of the final level to the boost capacitance cb is 1 − ksym. -/
theorem level_sensitivity_to_boost_capacitance (cb cl vd ksym : ℝ) (hcb : 0 < cb) (hcl : 0 < cl) (hvd : 0 < vd)
    (eksym : ksym = cb / (cb + cl)) :
    cb * deriv (fun cb ↦ log (cb / (cb + cl) * vd)) cb = 1 - ksym := by
  subst eksym
  have hder : HasDerivAt (fun cb ↦ log (cb / (cb + cl) * vd)) _ cb :=
    (((hasDerivAt_id' _).fun_div ((hasDerivAt_id' _).add_const cl) (by positivity)).mul_const vd).log (by positivity)
  rw [hder.deriv]
  field_simp

/-- The logarithmic sensitivity of the magnitude vd·cb/(cb + cl) of the final level to the bitline capacitance cl is −(1 − ksym). -/
theorem level_sensitivity_to_bitline_capacitance (cb cl vd ksym : ℝ) (hcb : 0 < cb) (hcl : 0 < cl) (hvd : 0 < vd)
    (eksym : ksym = cb / (cb + cl)) :
    cl * deriv (fun cl ↦ log (cb / (cb + cl) * vd)) cl = -(1 - ksym) := by
  subst eksym
  have hder : HasDerivAt (fun cl ↦ log (cb / (cb + cl) * vd)) _ cl :=
    (((hasDerivAt_const _ cb).fun_div ((hasDerivAt_id' _).const_add cb) (by positivity)).mul_const vd).log (by positivity)
  rw [hder.deriv]
  field_simp
  ring

/-- In the two-segment model with tu ≠ twsym, the near-node potential minus the far-node potential is −(cb·vd/conesym)·twsym/(tu − twsym) times exp(−t/tu) − exp(−t/twsym). -/
theorem near_far_potential_difference (cb cl rw vd t tu conesym ctwosym twsym ksym vfar tsegsym vnear : ℝ) (hcb : 0 < cb)
    (hcl : 0 < cl) (hrw : 0 < rw) (hvd : 0 < vd) (ht : 0 < t) (htu : 0 < tu)
    (hne : tu - twsym ≠ 0) (econesym : conesym = cb + cl / 2) (ectwosym : ctwosym = cl / 2)
    (etwsym : twsym = rw * conesym * ctwosym / (conesym + ctwosym))
    (eksym : ksym = cb / (cb + cl))
    (evfar : vfar = (-ksym) * vd * (1 - (tu * exp ((-t) / tu) - twsym * exp ((-t) / twsym)) / (tu - twsym)))
    (etsegsym : tsegsym = rw * ctwosym)
    (evnear : vnear = (-ksym) * vd * (1 - ((tu - tsegsym) * exp ((-t) / tu) + (tsegsym - twsym) * exp ((-t) / twsym)) / (tu - twsym))) :
    vnear - vfar = (-(cb * vd / conesym)) * twsym / (tu - twsym) * (exp ((-t) / tu) - exp ((-t) / twsym)) := by
  subst evnear etsegsym evfar eksym etwsym ectwosym econesym
  field_simp
  ring

/-- In the two-segment model with tu ≠ twsym, the capacitance-weighted mean of the near and far potentials equals −ksym times the fall vd − udrive of the boost node, at every time t > 0. -/
theorem weighted_mean_potential_obeys_divider_relation (cb cl rw vd t tu conesym ctwosym ksym udrive twsym vfar tsegsym vnear : ℝ)
    (hcb : 0 < cb) (hcl : 0 < cl) (hrw : 0 < rw) (hvd : 0 < vd) (ht : 0 < t) (htu : 0 < tu)
    (hne : tu - twsym ≠ 0) (econesym : conesym = cb + cl / 2) (ectwosym : ctwosym = cl / 2)
    (eksym : ksym = cb / (cb + cl)) (eudrive : udrive = vd * exp ((-t) / tu))
    (etwsym : twsym = rw * conesym * ctwosym / (conesym + ctwosym))
    (evfar : vfar = (-ksym) * vd * (1 - (tu * exp ((-t) / tu) - twsym * exp ((-t) / twsym)) / (tu - twsym)))
    (etsegsym : tsegsym = rw * ctwosym)
    (evnear : vnear = (-ksym) * vd * (1 - ((tu - tsegsym) * exp ((-t) / tu) + (tsegsym - twsym) * exp ((-t) / twsym)) / (tu - twsym))) :
    (conesym * vnear + ctwosym * vfar) / (conesym + ctwosym) = (-ksym) * (vd - udrive) := by
  subst evnear etsegsym evfar etwsym eudrive eksym ectwosym econesym
  grind

/-- The expression −ksym·vd·(1 + (tsegsym − twsym)/twsym), which is the near-node potential just after a step of the boost node, equals −vd·cb/conesym, where conesym = cb + cl/2. -/
theorem near_node_initial_level_for_step (cb cl rw vd conesym ksym ctwosym tsegsym twsym : ℝ) (hcb : 0 < cb) (hcl : 0 < cl)
    (hrw : 0 < rw) (hvd : 0 < vd) (econesym : conesym = cb + cl / 2)
    (eksym : ksym = cb / (cb + cl)) (ectwosym : ctwosym = cl / 2)
    (etsegsym : tsegsym = rw * ctwosym)
    (etwsym : twsym = rw * conesym * ctwosym / (conesym + ctwosym)) :
    (-ksym) * vd * (1 + (tsegsym - twsym) / twsym) = (-vd) * cb / conesym := by
  subst etwsym etsegsym ectwosym eksym econesym
  field_simp
  ring

end BoostCapacitorForANegativeBitline
